import Mathlib

/-!
# Relaxation rate of SiHCl₃ ⇌ SiCl₂ + HCl and its dependence on added HCl

In a closed, well-mixed cell at constant volume and temperature, SiHCl₃ ⇌ SiCl₂ + HCl follows mass action: d[SiCl₂]/dt = q[SiHCl₃] − r[SiCl₂][HCl], with forward rate constant q, reverse rate constant r and brackets denoting number densities. The total silicon density s = [SiHCl₃] + [SiCl₂] and the added HCl density g = [HCl] − [SiCl₂] are conserved. The equilibrium SiCl₂ density B is the positive root of B(B + g) = (q/r)(s − B); the equilibrium HCl density is B + g.

At fixed s and g, the deviation X of [SiCl₂] from B at time t obeys dX/dt = −LX − rX², with initial value x0. Here L = q + r(2B + g) is the relaxation rate (inverse relaxation time) of small disturbances. The theorems take q, r, s, g, L, x0 and t positive.
-/

open Real

namespace RelaxationRateOfSihclSiclHcl

/-- For positive x0 and t, the function X(t) = x0·exp(−Lt) / (1 + (r·x0/L)(1 − exp(−Lt))), with nonzero denominator, satisfies the rate equation dX/dt = −LX − rX² for the SiCl₂ deviation. -/
theorem disturbance_solves_rate_equation (r x0 L t X : ℝ) (hr : 0 < r) (hx0 : 0 < x0) (hL : 0 < L) (ht : 0 < t)
    (hne : 1 + r * x0 / L * (1 - exp ((-L) * t)) ≠ 0)
    (eX : X = x0 * exp ((-L) * t) / (1 + r * x0 / L * (1 - exp ((-L) * t)))) :
    deriv (fun t ↦ x0 * exp ((-L) * t) / (1 + r * x0 / L * (1 - exp ((-L) * t)))) t = (-L) * X - r * X ^ 2 := by
  subst eX
  have hder : HasDerivAt (fun t ↦ x0 * exp ((-L) * t) / (1 + r * x0 / L * (1 - exp ((-L) * t)))) _ t :=
    (((hasDerivAt_id' _).const_mul (-L)).exp.const_mul x0).fun_div (((((hasDerivAt_id' _).const_mul (-L)).exp.const_sub 1).const_mul (r * x0 / L)).const_add 1) hne
  rw [hder.deriv]
  field_simp

/-- At time zero, the expression x0·exp(−Lt) / (1 + (r·x0/L)(1 − exp(−Lt))) for the SiCl₂ deviation equals x0. -/
theorem disturbance_initial_value (r x0 L : ℝ) (hr : 0 < r) (hx0 : 0 < x0) (hL : 0 < L)
    (hne : 1 + r * x0 / L * (1 - exp ((-L) * 0)) ≠ 0) :
    x0 * exp ((-L) * 0) / (1 + r * x0 / L * (1 - exp ((-L) * 0))) = x0 := by
  norm_num

/-- With the equilibrium SiCl₂ density B inserted, the relaxation rate q + r(2B + g) equals r·√((q/r + g)² + 4qs/r). -/
theorem relaxation_rate_closed_form (q r s g B : ℝ) (hq : 0 < q) (hr : 0 < r) (hs : 0 < s) (hg : 0 < g)
    (eB : B = ((-(q / r + g)) + √((q / r + g) ^ 2 + 4 * q * s / r)) / 2) :
    q + r * (2 * B + g) = r * √((q / r + g) ^ 2 + 4 * q * s / r) := by
  subst eB
  field_simp
  ring

/-- At fixed total silicon density and rate constants, the derivative of the equilibrium SiCl₂ density B with respect to the added HCl density g is −rB divided by the relaxation rate q + r(2B + g). -/
theorem equilibrium_sicl2_deriv_added_hcl (q r s g B : ℝ) (hq : 0 < q) (hr : 0 < r) (hs : 0 < s) (hg : 0 < g)
    (hne : q + r * (2 * B + g) ≠ 0)
    (eB : B = ((-(q / r + g)) + √((q / r + g) ^ 2 + 4 * q * s / r)) / 2) :
    deriv (fun g ↦ ((-(q / r + g)) + √((q / r + g) ^ 2 + 4 * q * s / r)) / 2) g = (-r) * B / (q + r * (2 * B + g)) := by
  subst eB
  have hder : HasDerivAt (fun g ↦ ((-(q / r + g)) + √((q / r + g) ^ 2 + 4 * q * s / r)) / 2) _ g :=
    (((hasDerivAt_id' _).const_add (q / r)).fun_neg.fun_add (((((hasDerivAt_id' _).const_add (q / r)).fun_pow 2).add_const (4 * q * s / r)).sqrt (by positivity))).div_const 2
  rw [hder.deriv]
  grind

/-- At fixed total silicon density and rate constants, and with B following the equilibrium, the derivative of the relaxation rate q + r(2B + g) with respect to the added HCl density g is r²(q/r + g) divided by that rate. -/
theorem relaxation_rate_deriv_added_hcl (q r s g B : ℝ) (hq : 0 < q) (hr : 0 < r) (hs : 0 < s) (hg : 0 < g)
    (hne : q + r * (2 * B + g) ≠ 0)
    (eB : B = ((-(q / r + g)) + √((q / r + g) ^ 2 + 4 * q * s / r)) / 2) :
    deriv (fun g ↦ q + r * (2 * (((-(q / r + g)) + √((q / r + g) ^ 2 + 4 * q * s / r)) / 2) + g)) g = r ^ 2 * (q / r + g) / (q + r * (2 * B + g)) := by
  subst eB
  have hder : HasDerivAt (fun g ↦ q + r * (2 * (((-(q / r + g)) + √((q / r + g) ^ 2 + 4 * q * s / r)) / 2) + g)) _ g :=
    (((((((hasDerivAt_id' _).const_add (q / r)).fun_neg.fun_add (((((hasDerivAt_id' _).const_add (q / r)).fun_pow 2).add_const (4 * q * s / r)).sqrt (by positivity))).div_const 2).const_mul 2).fun_add (hasDerivAt_id' _)).const_mul r).const_add q
  rw [hder.deriv]
  grind

end RelaxationRateOfSihclSiclHcl
